import Mathlib

/-!
# SF₆ fraction in a well-mixed chamber with alternating gas feed

A chamber is fed alternately with SF₆ and C₄F₈, each for half of a period T. The gas is ideal and well mixed, pressure, temperature and total flow are constant, the feed switches instantly, and molecules neither dissociate, react nor stick to the walls. The SF₆ mole fraction x then obeys dx/dt = (u − x)/τ, where u = 1 with SF₆ on and u = 0 with SF₆ off. The residence time τ is the number of molecules in the chamber divided by the number fed per unit time.

In the theorems, t is the time since the start of the current half-cycle, ts is τ, and aa stands for a = exp(−T/(2τ)). The symbol xs is the SF₆ fraction at the start of the half-cycle or full period considered. All these variables are taken positive.
-/

open Real

namespace SfFractionInAWellMixed

/-- The rise x(t) = 1 − (1 − xs)·exp(−t/τ) satisfies dx/dt = (1 − x)/τ, the SF₆ balance with the SF₆ feed on. -/
theorem rise_satisfies_balance_with_feed_on (t ts xs : ℝ) (ht : 0 < t) (hts : 0 < ts) (hxs : 0 < xs) :
    deriv (fun t ↦ 1 - (1 - xs) * exp ((-t) / ts)) t = (1 - (1 - (1 - xs) * exp ((-t) / ts))) / ts := by
  have hder : HasDerivAt (fun t ↦ 1 - (1 - xs) * exp ((-t) / ts)) _ t :=
    (((hasDerivAt_id' _).fun_neg.div_const ts).exp.const_mul (1 - xs)).const_sub 1
  rw [hder.deriv]
  ring

/-- The decay x(t) = xs·exp(−t/τ) satisfies dx/dt = (0 − x)/τ, the SF₆ balance with the SF₆ feed off. -/
theorem decay_satisfies_balance_with_feed_off (t ts xs : ℝ) (ht : 0 < t) (hts : 0 < ts) (hxs : 0 < xs) :
    deriv (fun t ↦ xs * exp ((-t) / ts)) t = (0 - xs * exp ((-t) / ts)) / ts := by
  have hder : HasDerivAt (fun t ↦ xs * exp ((-t) / ts)) _ t :=
    ((hasDerivAt_id' _).fun_neg.div_const ts).exp.const_mul xs
  rw [hder.deriv]
  ring

/-- The SF₆ fraction after one rise and one decay, a·(1 − (1 − xs)·a), has derivative a² with respect to the starting fraction xs. -/
theorem one_period_map_has_slope_a_squared (aa xs : ℝ) (haa : 0 < aa) (hxs : 0 < xs) :
    deriv (fun xs ↦ aa * (1 - (1 - xs) * aa)) xs = aa ^ 2 := by
  have hder : HasDerivAt (fun xs ↦ aa * (1 - (1 - xs) * aa)) _ xs :=
    ((((hasDerivAt_id' _).const_sub 1).mul_const aa).const_sub 1).const_mul aa
  rw [hder.deriv]
  ring

end SfFractionInAWellMixed
